import Mathlib

/-!
# Recovered thickness of a subgrid film stored in one level set

A flat film of thickness x lies parallel to the columns of a square grid of spacing aa > x. The nodes store one level-set function: the distance from the film's midplane minus x/2. The recovered film is the region where the bilinear interpolant of these values is negative.

The distance from the midplane to the nearest column is r, taken as uniform on [0, aa/2]. The film is recovered only when r < x/2. The true distance from that column to the face beyond the midplane is then x/2 + r, while interpolation across the kink of the level-set function places this face at the distance aa·(x/2 − r)/(aa − 2r).

Averaging the recovered thickness over r gives the mean thickness T₀ = x²/(4·aa) + (x − (aa − x)·log(aa/(aa − x)))/2, where log is the natural logarithm. These expressions are taken as given.
-/

open Real

namespace RecoveredThicknessOfASubgridFilm

/-- The true distance x/2 + r from the nearest column to the face beyond the midplane, minus the interpolated distance aa·(x/2 − r)/(aa − 2r), equals r·(2·aa − x − 2r)/(aa − 2r). -/
theorem far_face_distance_shortfall (x aa r : ℝ) (hx : 0 < x) (haa : 0 < aa) (hr : 0 < r) (hne : aa - 2 * r ≠ 0) :
    x / 2 + r - aa * (x / 2 - r) / (aa - 2 * r) = r * (2 * aa - x - 2 * r) / (aa - 2 * r) := by
  field_simp
  ring

/-- At fixed film thickness x, the derivative of the mean thickness T₀ of the aligned film with respect to the grid spacing aa is −x²/(4·aa²) − (log(aa/(aa − x)) − x/aa)/2. -/
theorem mean_thickness_deriv_grid_spacing (x aa : ℝ) (hx : 0 < x) (haa : 0 < aa) (hne : aa - x ≠ 0) :
    deriv (fun aa ↦ x ^ 2 / (4 * aa) + (x - (aa - x) * log (aa / (aa - x))) / 2) aa = (-x ^ 2) / (4 * aa ^ 2) - (log (aa / (aa - x)) - x / aa) / 2 := by
  have hder : HasDerivAt (fun aa ↦ x ^ 2 / (4 * aa) + (x - (aa - x) * log (aa / (aa - x))) / 2) _ aa :=
    ((hasDerivAt_const _ (x ^ 2)).fun_div ((hasDerivAt_id' _).const_mul 4) (by positivity)).fun_add (((((hasDerivAt_id' _).sub_const x).fun_mul (((hasDerivAt_id' _).fun_div ((hasDerivAt_id' _).sub_const x) hne).log (by positivity))).const_sub x).div_const 2)
  rw [hder.deriv]
  field_simp
  ring

end RecoveredThicknessOfASubgridFilm
